import Mathlib

/-!
# Dead-gate penalty on the transit frequency of a fin transistor array

In a periodic fin transistor array, the gate's two end faces (the dead gate) charge across parallel-plate spacers but control no current. Further premises are constant carrier velocity vs, a thin gate dielectric with capacitance per area Cs, quasi-static response and no other parasitics.

Fins have height Hs, thickness Ts and pitch Ps. The gate has length Ls and height Hgs = Hs+hs, where hs is the cap thickness above the fins. Each spacer has thickness ds and absolute permittivity es.

The theorems take as given the transit frequency fTs = vs/(2π(Ls+dLs)), where the extrapolated low-frequency current gain reaches one, and the dead gate's added length dLs = 2·es·(Ps·Hgs−Ts·Hs)/(ds·Cs·(2·Hs+Ts)). The ratio of spacer to gate-dielectric capacitance per area is kaps = es/(ds·Cs), and hst = Ts·(Ps−Ts)/(2·Ps) is the crossover cap thickness.
-/

open Real

namespace DeadGatePenaltyOnTheTransit

/-- The transit frequency falls short of vs/(2π·Ls), its value without spacer capacitances, by the fraction dLs/(Ls + dLs). -/
theorem fractional_transit_frequency_penalty (Hs Ts Ps hs Ls ds es Cs vs Hgs dLs fTs : ℝ) (hHs : 0 < Hs) (hTs : 0 < Ts) (hPs : 0 < Ps)
    (hhs : 0 < hs) (hLs : 0 < Ls) (hds : 0 < ds) (hes : 0 < es) (hCs : 0 < Cs) (hvs : 0 < vs)
    (hne : 2 * π * (Ls + dLs) ≠ 0) (hne1 : Ls + dLs ≠ 0) (eHgs : Hgs = Hs + hs)
    (edLs : dLs = 2 * es * (Ps * Hgs - Ts * Hs) / (ds * Cs * (2 * Hs + Ts)))
    (efTs : fTs = vs / (2 * π * (Ls + dLs))) :
    1 - fTs / (vs / (2 * π * Ls)) = dLs / (Ls + dLs) := by
  subst efTs edLs eHgs
  grind

/-- With cross-section, spacers, gate dielectric and carrier velocity fixed, the logarithmic derivative of the transit frequency with respect to gate length, (Ls/fTs)·∂fTs/∂Ls, equals −Ls/(Ls + dLs). -/
theorem transit_frequency_log_derivative_in_gate_length (Hs Ts Ps hs Ls ds es Cs vs Hgs dLs fTs : ℝ) (hHs : 0 < Hs) (hTs : 0 < Ts) (hPs : 0 < Ps)
    (hhs : 0 < hs) (hLs : 0 < Ls) (hds : 0 < ds) (hes : 0 < es) (hCs : 0 < Cs) (hvs : 0 < vs)
    (hne : 2 * π * (Ls + dLs) ≠ 0) (hne1 : fTs ≠ 0)
    (hne2 : 2 * π * (Ls + 2 * es * (Ps * (Hs + hs) - Ts * Hs) / (ds * Cs * (2 * Hs + Ts))) ≠ 0)
    (hne3 : Ls + dLs ≠ 0) (eHgs : Hgs = Hs + hs)
    (edLs : dLs = 2 * es * (Ps * Hgs - Ts * Hs) / (ds * Cs * (2 * Hs + Ts)))
    (efTs : fTs = vs / (2 * π * (Ls + dLs))) :
    Ls * deriv (fun Ls ↦ vs / (2 * π * (Ls + 2 * es * (Ps * (Hs + hs) - Ts * Hs) / (ds * Cs * (2 * Hs + Ts))))) Ls / fTs = (-Ls) / (Ls + dLs) := by
  subst efTs edLs eHgs
  have hder : HasDerivAt (fun Ls ↦ vs / (2 * π * (Ls + 2 * es * (Ps * (Hs + hs) - Ts * Hs) / (ds * Cs * (2 * Hs + Ts))))) _ Ls :=
    (hasDerivAt_const _ vs).fun_div (((hasDerivAt_id' _).add_const (2 * es * (Ps * (Hs + hs) - Ts * Hs) / (ds * Cs * (2 * Hs + Ts)))).const_mul (2 * π)) hne2
  rw [hder.deriv]
  field_simp
  ring

/-- The added length minus its tall-fin value kaps·(Ps − Ts) equals 2·kaps·Ps·(hs − hst)/(2·Hs + Ts). -/
theorem added_length_minus_tall_fin_value (Hs Ts Ps hs ds es Cs Hgs dLs hst kaps : ℝ) (hHs : 0 < Hs) (hTs : 0 < Ts) (hPs : 0 < Ps)
    (hhs : 0 < hs) (hds : 0 < ds) (hes : 0 < es) (hCs : 0 < Cs) (eHgs : Hgs = Hs + hs)
    (edLs : dLs = 2 * es * (Ps * Hgs - Ts * Hs) / (ds * Cs * (2 * Hs + Ts)))
    (ehst : hst = Ts * (Ps - Ts) / (2 * Ps)) (ekaps : kaps = es / (ds * Cs)) :
    dLs - kaps * (Ps - Ts) = 2 * kaps * Ps * (hs - hst) / (2 * Hs + Ts) := by
  subst ekaps ehst edLs eHgs
  field_simp
  ring

/-- With the cap thickness hs and the other parameters fixed, the derivative of the added length with respect to the fin height Hs is −4·kaps·Ps·(hs − hst)/(2·Hs + Ts)². -/
theorem added_length_derivative_in_fin_height (Hs Ts Ps hs ds es Cs hst kaps : ℝ) (hHs : 0 < Hs) (hTs : 0 < Ts) (hPs : 0 < Ps)
    (hhs : 0 < hs) (hds : 0 < ds) (hes : 0 < es) (hCs : 0 < Cs)
    (ehst : hst = Ts * (Ps - Ts) / (2 * Ps)) (ekaps : kaps = es / (ds * Cs)) :
    deriv (fun Hs ↦ 2 * es * (Ps * (Hs + hs) - Ts * Hs) / (ds * Cs * (2 * Hs + Ts))) Hs = (-4) * kaps * Ps * (hs - hst) / (2 * Hs + Ts) ^ 2 := by
  subst ekaps ehst
  have hder : HasDerivAt (fun Hs ↦ 2 * es * (Ps * (Hs + hs) - Ts * Hs) / (ds * Cs * (2 * Hs + Ts))) _ Hs :=
    (((((hasDerivAt_id' _).add_const hs).const_mul Ps).fun_sub ((hasDerivAt_id' _).const_mul Ts)).const_mul (2 * es)).fun_div ((((hasDerivAt_id' _).const_mul 2).add_const Ts).const_mul (ds * Cs)) (by positivity)
  rw [hder.deriv]
  field_simp
  ring

end DeadGatePenaltyOnTheTransit
